import Mathlib

/-!
# Bending stress and the geometry factor of a piezoresistive cantilever gauge

A silicon cantilever of length Ls, width bs and thickness ts carries a transverse tip force Fs. It is treated as a linear Euler–Bernoulli beam. The coordinate x is the distance from the clamp and z is the depth below the top surface; positive Fs points along +z, and tensile stress is positive. The bending moment is Fs·(Ls − x), the neutral plane lies at z = ts/2, and the second moment of area is bs·ts³/12.

A uniformly doped piezoresistive gauge extends from the clamp over a length ℓ and from the top surface to a depth d. Its signal follows its mean axial stress, and its relative rms Hooge flicker noise varies as 1/√(ℓd). The force resolution is then inversely proportional to h(d/ts)·h(ℓ/(2·Ls)), where h(y) = √y·(1 − y). The variable y stands for either d/ts or ℓ/(2·Ls).
-/

open Real

namespace BendingStressAndTheGeometryFactor

/-- For positive x, z, Ls, ts, bs and Fs, the axial bending stress Fs·(Ls − x)·(ts/2 − z)/(bs·ts³/12) equals the top-surface stress at the clamp, 6·Fs·Ls/(bs·ts²), times the linear factors (1 − x/Ls) and (1 − 2z/ts). -/
theorem axial_bending_stress_factorization (x z Ls ts bs Fs : ℝ) (hx : 0 < x) (hz : 0 < z) (hLs : 0 < Ls) (hts : 0 < ts)
    (hbs : 0 < bs) (hFs : 0 < Fs) :
    Fs * (Ls - x) * (ts / 2 - z) / (bs * ts ^ 3 / 12) = 6 * Fs * Ls / (bs * ts ^ 2) * (1 - x / Ls) * (1 - 2 * z / ts) := by
  field_simp
  ring

/-- For y > 0, the derivative of the gauge geometry factor h(y) = √y·(1 − y) with respect to y is (1 − 3y)/(2√y). -/
theorem gauge_geometry_factor_derivative (y : ℝ) (hy : 0 < y) :
    deriv (fun y ↦ √y * (1 - y)) y = (1 - 3 * y) / (2 * √y) := by
  have hder : HasDerivAt (fun y ↦ √y * (1 - y)) _ y :=
    ((hasDerivAt_id' _).sqrt (by positivity)).fun_mul ((hasDerivAt_id' _).const_sub 1)
  rw [hder.deriv]
  field_simp
  rw [Real.sq_sqrt (by positivity)]
  ring

end BendingStressAndTheGeometryFactor
